import Mathlib

/-!
# Ring summation and the plasmon in a single density mode

The density response χ (induced density per external potential energy) obeys χ = P+Pvχ, with polarisation P and Coulomb interaction v. The dielectric function is ε = 1−vP, the screened interaction W = v+vχv. Throughout, ħ = 1, w is the frequency ω > 0, and denominators are assumed nonzero.

For a two-dimensional electron gas, mm is the mass, qq the magnitude of the transferred wavevector q, kx the component of wavevector k along q, and dk the excitation energy Δ_k = ((kx+qq)²−kx²)/(2·mm).

One density mode is modelled as an oscillator with uncoupled energy d (Δ), weight s (S) and Coulomb interaction u (v), all positive. Its response chi, χ = S/(ω²−Ω²), and its response without interaction chi0, χ₀ = S/(ω²−Δ²), are taken as premises. Here Ω is the plasmon energy, with Ω² = Δ²+vS.
-/

open Real

namespace RingSummationAndThePlasmonIn

/-- The free-bubble term 1/(ω − Δ_k), minus the same term with k replaced by −k − q, equals 2Δ_k/(ω² − Δ_k²). -/
theorem bubble_terms_combine_under_reflection (w qq mm kx dk : ℝ) (hw : 0 < w) (hqq : 0 < qq) (hmm : 0 < mm) (hne : w - dk ≠ 0)
    (hne1 : w - (((-kx) - qq + qq) ^ 2 - ((-kx) - qq) ^ 2) / (2 * mm) ≠ 0)
    (hne2 : w ^ 2 - dk ^ 2 ≠ 0) (edk : dk = ((kx + qq) ^ 2 - kx ^ 2) / (2 * mm)) :
    1 / (w - dk) - 1 / (w - (((-kx) - qq + qq) ^ 2 - ((-kx) - qq) ^ 2) / (2 * mm)) = 2 * dk / (w ^ 2 - dk ^ 2) := by
  subst edk
  grind

/-- The oscillator's response equals the closed form of the ring sum, χ = χ₀/(1 − vχ₀). -/
theorem oscillator_response_eq_ring_sum_closed_form (s d u w chi chi0 : ℝ) (hs : 0 < s) (hd : 0 < d) (hu : 0 < u) (hw : 0 < w)
    (hne : w ^ 2 - d ^ 2 - u * s ≠ 0) (hne1 : w ^ 2 - d ^ 2 ≠ 0) (hne2 : 1 - u * chi0 ≠ 0)
    (echi : chi = s / (w ^ 2 - d ^ 2 - u * s)) (echi0 : chi0 = s / (w ^ 2 - d ^ 2)) :
    chi = chi0 / (1 - u * chi0) := by
  subst echi0 echi
  field_simp

/-- The oscillator's inverse polarisation, 1/χ + v, equals (ω² − Δ²)/S, which is 1/χ₀. -/
theorem oscillator_inverse_polarisation_eq_inverse_free_response (s d u w chi : ℝ) (hs : 0 < s) (hd : 0 < d) (hu : 0 < u) (hw : 0 < w)
    (hne : w ^ 2 - d ^ 2 - u * s ≠ 0) (hne1 : chi ≠ 0)
    (echi : chi = s / (w ^ 2 - d ^ 2 - u * s)) :
    1 / chi + u = (w ^ 2 - d ^ 2) / s := by
  subst echi
  field_simp
  ring

/-- The oscillator's dielectric function 1 − vχ₀ equals (ω² − Ω²)/(ω² − Δ²), where Ω² = Δ² + vS. -/
theorem oscillator_dielectric_function_closed_form (s d u w chi0 : ℝ) (hs : 0 < s) (hd : 0 < d) (hu : 0 < u) (hw : 0 < w)
    (hne : w ^ 2 - d ^ 2 ≠ 0) (echi0 : chi0 = s / (w ^ 2 - d ^ 2)) :
    1 - u * chi0 = (w ^ 2 - d ^ 2 - u * s) / (w ^ 2 - d ^ 2) := by
  subst echi0
  field_simp

/-- The oscillator's screened interaction v + v²S/(ω² − Ω²) equals the Coulomb interaction v divided by the dielectric function 1 − vχ₀. -/
theorem screened_interaction_eq_coulomb_over_dielectric_function (s d u w chi0 : ℝ) (hs : 0 < s) (hd : 0 < d) (hu : 0 < u) (hw : 0 < w)
    (hne : w ^ 2 - d ^ 2 ≠ 0) (hne1 : w ^ 2 - d ^ 2 - u * s ≠ 0) (hne2 : 1 - u * chi0 ≠ 0)
    (echi0 : chi0 = s / (w ^ 2 - d ^ 2)) :
    u + u ^ 2 * s / (w ^ 2 - d ^ 2 - u * s) = u / (1 - u * chi0) := by
  subst echi0
  field_simp
  ring

/-- The oscillator's screened interaction W = v + vχv satisfies W = v + vχ₀W. -/
theorem screened_interaction_satisfies_closed_equation (s d u w chi chi0 : ℝ) (hs : 0 < s) (hd : 0 < d) (hu : 0 < u) (hw : 0 < w)
    (hne : w ^ 2 - d ^ 2 - u * s ≠ 0) (hne1 : w ^ 2 - d ^ 2 ≠ 0)
    (echi : chi = s / (w ^ 2 - d ^ 2 - u * s)) (echi0 : chi0 = s / (w ^ 2 - d ^ 2)) :
    u + u * chi * u = u + u * chi0 * (u + u * chi * u) := by
  subst echi0 echi
  field_simp
  ring

end RingSummationAndThePlasmonIn
